import Mathlib

/-!
# Fitting a magnification to a cubic radial distortion of a wafer

On a wafer of radius R, a mark at radius r is displaced radially by cc·r³, counted positive outward; cc is the cubic distortion coefficient. The displacements are read without noise and fitted with M·r, where the magnification M is the departure of the scale factor from one. The radial residual is cc·r³ − M·r.

For least squares, take three equally weighted marks at positive radii r1, r2, r3. Fitting M·r + C·r³ instead, with a free cubic coefficient C, gives two normal equations whose matrix has the rows (Σr², Σr⁴) and (Σr⁴, Σr⁶), summed over the marks.

To study the largest residual on the wafer, write M = k·cc·R², with k a pure number. The residual is then A·(ρ³ − k·ρ), where ρ = r/R and A = cc·R³ is the displacement at the edge.
-/

open Real

namespace FittingAMagnificationToACubic

/-- For three marks, the derivative of the sum of squared residuals with respect to M vanishes at M = cc·Σr⁴/Σr². The vanishing is written as derivative + 1 = 1. -/
theorem three_mark_squared_residual_stationary_at_fitted_magnification (r1 r2 r3 cc : ℝ) (hr1 : 0 < r1) (hr2 : 0 < r2) (hr3 : 0 < r3) :
    deriv (fun M ↦ (cc * r1 ^ 3 - M * r1) ^ 2 + (cc * r2 ^ 3 - M * r2) ^ 2 + (cc * r3 ^ 3 - M * r3) ^ 2) (cc * (r1 ^ 4 + r2 ^ 4 + r3 ^ 4) / (r1 ^ 2 + r2 ^ 2 + r3 ^ 2)) + 1 = 1 := by
  have hder : HasDerivAt (fun M ↦ (cc * r1 ^ 3 - M * r1) ^ 2 + (cc * r2 ^ 3 - M * r2) ^ 2 + (cc * r3 ^ 3 - M * r3) ^ 2) _ (cc * (r1 ^ 4 + r2 ^ 4 + r3 ^ 4) / (r1 ^ 2 + r2 ^ 2 + r3 ^ 2)) :=
    (((((hasDerivAt_id' _).mul_const r1).const_sub (cc * r1 ^ 3)).fun_pow 2).fun_add ((((hasDerivAt_id' _).mul_const r2).const_sub (cc * r2 ^ 3)).fun_pow 2)).fun_add ((((hasDerivAt_id' _).mul_const r3).const_sub (cc * r3 ^ 3)).fun_pow 2)
  rw [hder.deriv]
  field_simp
  ring

/-- For three marks, the determinant Σr²·Σr⁶ − (Σr⁴)² of the normal equations for the joint linear and cubic fit equals the sum of rᵢ²·rⱼ²·(rᵢ² − rⱼ²)² over the three pairs of marks. -/
theorem three_mark_normal_determinant_eq_sum_over_pairs (r1 r2 r3 : ℝ) (hr1 : 0 < r1) (hr2 : 0 < r2) (hr3 : 0 < r3) :
    (r1 ^ 2 + r2 ^ 2 + r3 ^ 2) * (r1 ^ 6 + r2 ^ 6 + r3 ^ 6) - (r1 ^ 4 + r2 ^ 4 + r3 ^ 4) ^ 2 = r1 ^ 2 * r2 ^ 2 * (r1 ^ 2 - r2 ^ 2) ^ 2 + r1 ^ 2 * r3 ^ 2 * (r1 ^ 2 - r3 ^ 2) ^ 2 + r2 ^ 2 * r3 ^ 2 * (r2 ^ 2 - r3 ^ 2) ^ 2 := by
  ring

/-- At half the wafer radius, ρ = 1/2, the radial residual in units of A, ρ³ − k·ρ, equals −(k/2 − 1/8). -/
theorem scaled_residual_at_half_radius (k : ℝ) :
    (1 / 2) ^ 3 - k * (1 / 2) = -(k / 2 - 1 / 8) := by
  ring

end FittingAMagnificationToACubic
